import Mathlib

/-!
# Singlet weight in the ground state of the half-filled Hubbard dimer

Two fermions with two internal states occupy two sites, with hopping matrix element −t (t > 0) and real on-site interaction energy U. The ground state is a combination of the singlet s = (|↑,↓⟩ − |↓,↑⟩)/√2 and the symmetric pair state d = (|2,0⟩ + |0,2⟩)/√2, where 2 marks a doubly occupied site. In the basis (s, d) the Hamiltonian has diagonal entries 0 and U and off-diagonal entries −2t. Its eigenvalues are (U ± W)/2, where W = √(U² + 16t²) is their splitting. In the ground state the amplitude of d divided by that of s is (W − U)/(4t), so the singlet weight is 16t²/(16t² + (W − U)²). These facts are taken as premises. The theorems are algebraic identities for p = (1 + U/W)/2, the closed form of this weight.
-/

open Real

namespace SingletWeightInTheGroundState

/-- For t > 0 and nonzero denominators, the singlet weight 16t²/(16t² + (W − U)²), with W = √(U² + 16t²), equals p = (1 + U/W)/2. -/
theorem singlet_weight_closed_form (t U W p : ℝ) (ht : 0 < t) (hne : W ≠ 0) (hne1 : 16 * t ^ 2 + (W - U) ^ 2 ≠ 0)
    (eW : W = √(U ^ 2 + 16 * t ^ 2)) (ep : p = (1 + U / W) / 2) :
    16 * t ^ 2 / (16 * t ^ 2 + (W - U) ^ 2) = p := by
  subst ep eW
  grind

/-- Replacing U by −U at fixed t turns the singlet weight p = (1 + U/√(U² + 16t²))/2 into 1 − p. -/
theorem singlet_weight_complemented_by_reversing_interaction (t U W p : ℝ) (ht : 0 < t) (hne : W ≠ 0) (hne1 : √((-U) ^ 2 + 16 * t ^ 2) ≠ 0)
    (eW : W = √(U ^ 2 + 16 * t ^ 2)) (ep : p = (1 + U / W) / 2) :
    (1 + (-U) / √((-U) ^ 2 + 16 * t ^ 2)) / 2 = 1 - p := by
  subst ep eW
  ring

end SingletWeightInTheGroundState
